import Mathlib

/-!
# Fluorine balance in a chamber prefilled with CF₄

A chamber for etching germanium is filled with CF₄ under steady feed and pumping, without free fluorine. At time zero dissociation starts. Both gas populations are well mixed, and all rate constants stay fixed.

Qx is the number of CF₄ molecules fed in per second, and mx the number of fluorine atoms freed per dissociation. The rate constants are kdx for dissociation, kpx for pumping (the same for CF₄ and free fluorine) and ksx for consumption of free fluorine by the film. The sums are ax = kdx + kpx and bx = ksx + kpx, taken to be different where free fluorine is treated. At time tx after the start, Xt is the number of intact CF₄ molecules and Nt the number of free fluorine atoms.
-/

open Real

namespace FluorineBalanceInAChamberPrefilled

/-- The time derivative of the explicit expression for the number of intact CF₄ molecules equals the feed rate minus the rate of loss by dissociation and pumping. -/
theorem cf4_number_satisfies_rate_equation (kdx kpx Qx tx ax Xt : ℝ) (hkdx : 0 < kdx) (hkpx : 0 < kpx) (hQx : 0 < Qx) (htx : 0 < tx)
    (eax : ax = kdx + kpx) (eXt : Xt = Qx / ax * (1 + kdx / kpx * exp ((-ax) * tx))) :
    deriv (fun tx ↦ Qx / (kdx + kpx) * (1 + kdx / kpx * exp ((-(kdx + kpx)) * tx))) tx = Qx - ax * Xt := by
  subst eXt eax
  have hder : HasDerivAt (fun tx ↦ Qx / (kdx + kpx) * (1 + kdx / kpx * exp ((-(kdx + kpx)) * tx))) _ tx :=
    ((((hasDerivAt_id' _).const_mul (-(kdx + kpx))).exp.const_mul (kdx / kpx)).const_add 1).const_mul (Qx / (kdx + kpx))
  rw [hder.deriv]
  field_simp
  ring

/-- The time derivative of the explicit expression for the number of free fluorine atoms equals their rate of release from CF₄ minus their rate of loss to the film and the pump. -/
theorem free_fluorine_number_satisfies_rate_equation (kdx ksx kpx mx Qx tx ax bx Nt Xt : ℝ) (hkdx : 0 < kdx) (hksx : 0 < ksx) (hkpx : 0 < kpx)
    (hmx : 0 < mx) (hQx : 0 < Qx) (htx : 0 < tx) (hne : bx - ax ≠ 0)
    (hne1 : ksx + kpx - (kdx + kpx) ≠ 0) (eax : ax = kdx + kpx) (ebx : bx = ksx + kpx)
    (eNt : Nt = mx * Qx * kdx / ax * ((1 - exp ((-bx) * tx)) / bx + kdx / kpx * (exp ((-ax) * tx) - exp ((-bx) * tx)) / (bx - ax)))
    (eXt : Xt = Qx / ax * (1 + kdx / kpx * exp ((-ax) * tx))) :
    deriv (fun tx ↦ mx * Qx * kdx / (kdx + kpx) * ((1 - exp ((-(ksx + kpx)) * tx)) / (ksx + kpx) + kdx / kpx * (exp ((-(kdx + kpx)) * tx) - exp ((-(ksx + kpx)) * tx)) / (ksx + kpx - (kdx + kpx)))) tx = mx * kdx * Xt - bx * Nt := by
  subst eXt eNt ebx eax
  have hder : HasDerivAt (fun tx ↦ mx * Qx * kdx / (kdx + kpx) * ((1 - exp ((-(ksx + kpx)) * tx)) / (ksx + kpx) + kdx / kpx * (exp ((-(kdx + kpx)) * tx) - exp ((-(ksx + kpx)) * tx)) / (ksx + kpx - (kdx + kpx)))) _ tx :=
    (((((hasDerivAt_id' _).const_mul (-(ksx + kpx))).exp.const_sub 1).div_const (ksx + kpx)).fun_add (((((hasDerivAt_id' _).const_mul (-(kdx + kpx))).exp.fun_sub ((hasDerivAt_id' _).const_mul (-(ksx + kpx))).exp).const_mul (kdx / kpx)).div_const (ksx + kpx - (kdx + kpx)))).const_mul (mx * Qx * kdx / (kdx + kpx))
  rw [hder.deriv]
  field_simp
  ring

/-- The explicit expression for the number of free fluorine atoms is zero at time zero. -/
theorem free_fluorine_number_zero_at_start (kdx ksx kpx mx Qx : ℝ) (hkdx : 0 < kdx) (hksx : 0 < ksx) (hkpx : 0 < kpx) (hmx : 0 < mx)
    (hQx : 0 < Qx) (hne : ksx + kpx - (kdx + kpx) ≠ 0) :
    mx * Qx * kdx / (kdx + kpx) * ((1 - exp ((-(ksx + kpx)) * 0)) / (ksx + kpx) + kdx / kpx * (exp ((-(kdx + kpx)) * 0) - exp ((-(ksx + kpx)) * 0)) / (ksx + kpx - (kdx + kpx))) = 0 := by
  norm_num

end FluorineBalanceInAChamberPrefilled
